import Mathlib

/-!
# Floating-gate potential and stored charge with a quadratic channel-side charge

A floating gate is an equipotential conductor with net charge q, coupled through a constant capacitance Cc to a control gate at voltage u. Source, drain and well voltages are fixed. The floating-gate charge facing the channel, source, drain and well is a function G of the floating-gate potential vf, so charge balance reads q = Cc·(vf − u) + G(vf).

The theorems treat the special case G(vf) = k·vf², with coefficient k and differential capacitance dG/dvf = 2·k·vf. They take Cc, k, q and u to be positive. The floating-gate potential is the positive root of the charge balance,

vf = (−Cc + √(Cc² + 4·k·(q + Cc·u))) / (2·k).

The symbol d denotes a finite positive charge added to the floating gate.
-/

open Real

namespace FloatingGatePotentialAndStoredCharge

/-- For the quadratic charge law, the floating-gate potential with charge q + d at control voltage u equals the potential with charge q at control voltage u + d/Cc. -/
theorem added_charge_equivalent_to_control_voltage_shift (Cc k q u d : ℝ) (hCc : 0 < Cc) (hk : 0 < k) (hq : 0 < q) (hu : 0 < u) (hd : 0 < d) :
    ((-Cc) + √(Cc ^ 2 + 4 * k * (q + d + Cc * u))) / (2 * k) = ((-Cc) + √(Cc ^ 2 + 4 * k * (q + Cc * (u + d / Cc)))) / (2 * k) := by
  field_simp
  ring

/-- For the quadratic charge law at fixed control voltage, the derivative of the floating-gate potential with respect to the stored charge q is 1/(Cc + 2·k·vf), the inverse of the total differential capacitance. -/
theorem floating_gate_potential_deriv_charge (Cc k q u vf : ℝ) (hCc : 0 < Cc) (hk : 0 < k) (hq : 0 < q) (hu : 0 < u)
    (hne : Cc + 2 * k * vf ≠ 0)
    (evf : vf = ((-Cc) + √(Cc ^ 2 + 4 * k * (q + Cc * u))) / (2 * k)) :
    deriv (fun q ↦ ((-Cc) + √(Cc ^ 2 + 4 * k * (q + Cc * u))) / (2 * k)) q = 1 / (Cc + 2 * k * vf) := by
  subst evf
  have hder : HasDerivAt (fun q ↦ ((-Cc) + √(Cc ^ 2 + 4 * k * (q + Cc * u))) / (2 * k)) _ q :=
    ((((((hasDerivAt_id' _).add_const (Cc * u)).const_mul (4 * k)).const_add (Cc ^ 2)).sqrt (by positivity)).const_add (-Cc)).div_const (2 * k)
  rw [hder.deriv]
  grind

/-- For the quadratic charge law at fixed stored charge, the derivative of the floating-gate potential with respect to the control voltage u is the capacitance ratio Cc/(Cc + 2·k·vf). -/
theorem floating_gate_potential_deriv_control_voltage (Cc k q u vf : ℝ) (hCc : 0 < Cc) (hk : 0 < k) (hq : 0 < q) (hu : 0 < u)
    (hne : Cc + 2 * k * vf ≠ 0)
    (evf : vf = ((-Cc) + √(Cc ^ 2 + 4 * k * (q + Cc * u))) / (2 * k)) :
    deriv (fun u ↦ ((-Cc) + √(Cc ^ 2 + 4 * k * (q + Cc * u))) / (2 * k)) u = Cc / (Cc + 2 * k * vf) := by
  subst evf
  have hder : HasDerivAt (fun u ↦ ((-Cc) + √(Cc ^ 2 + 4 * k * (q + Cc * u))) / (2 * k)) _ u :=
    (((((((hasDerivAt_id' _).const_mul Cc).const_add q).const_mul (4 * k)).const_add (Cc ^ 2)).sqrt (by positivity)).const_add (-Cc)).div_const (2 * k)
  rw [hder.deriv]
  grind

end FloatingGatePotentialAndStoredCharge
